import Mathlib

/-!
# Static response and screened interaction in a two-dimensional conductor

Carriers in a two-dimensional layer with an isotropic parabolic band scatter from weak, point-like scatterers and interact with each other.

The static response at wave number q contains the angular integral ∫dφ/(q² + 2pq cos φ), where p is the wave number of a carrier and φ the angle between its wave vector and the transferred one. For 2p > q, the substitution t = tan(φ/2) turns the integrand into a constant multiple of 1/(c² − t²), with c = √((2p + q)/(2p − q)).

The interaction is static and constant within each spin channel. Its unscreened value is f, and each intermediate particle-hole pair contributes the response −ν, where ν is the density of states for both spins. The screened amplitude Γ then obeys Γ = f − fνΓ. The dimensionless unscreened interaction is y = νf, taken positive.
-/

open Real

namespace StaticResponseAndScreenedInteractionIn

/-- For positive c and t with t ≠ c, the derivative of ln|(c + t)/(c − t)|/(2c) with respect to t is 1/(c² − t²). This is the integrand of the angular integral up to a constant factor. -/
theorem deriv_angular_antiderivative (c t : ℝ) (hc : 0 < c) (ht : 0 < t) (hne : c - t ≠ 0) (hne1 : c ^ 2 - t ^ 2 ≠ 0) :
    deriv (fun t ↦ log ((c + t) / (c - t)) / (2 * c)) t = 1 / (c ^ 2 - t ^ 2) := by
  have hder : HasDerivAt (fun t ↦ log ((c + t) / (c - t)) / (2 * c)) _ t :=
    ((((hasDerivAt_id' _).const_add c).fun_div ((hasDerivAt_id' _).const_sub c) hne).log (by positivity)).div_const (2 * c)
  rw [hder.deriv]
  field_simp
  ring

/-- For y > 0, the dimensionless screened amplitude νΓ = y/(1 + y) satisfies the repeated-scattering equation νΓ = y − y·νΓ. -/
theorem screened_amplitude_solves_repeated_scattering (y : ℝ) (hy : 0 < y) :
    y - y * (y / (1 + y)) = y / (1 + y) := by
  field_simp
  ring

end StaticResponseAndScreenedInteractionIn
